import Mathlib

/-!
# Added on-resistance of a GaN transistor from electron trapping

In a GaN transistor under semi-on stress, hot electrons are trapped below the channel and raise the on-resistance. Each trapped electron is missing from the channel, and the mobility stays unchanged. A uniform channel strip has resistance B and electron density Ns per area before stress. With nn trapped electrons per area, its resistance is B·Ns/(Ns − nn), and subtracting B gives the added resistance.

The trapped charge raises the barrier for further electrons in proportion to its density, so the trapping rate falls exponentially. With the added resistance taken to first order in nn/Ns, it follows the law b·ln(1 + tt/tau) after stress time tt. Here b is the added resistance at which the growth rate has fallen to 1/e of its initial value, and tau is the time in which growth at the constant initial rate would reach b.
-/

open Real

namespace AddedOnResistanceOfAGan

/-- The derivative of the added resistance with respect to the trapped electron density, taken at zero trapped density, is the initial strip resistance divided by the initial channel density. -/
theorem deriv_added_resistance_at_zero_trapped_density (B Ns : ℝ) (hB : 0 < B) (hNs : 0 < Ns) (hne : Ns - 0 ≠ 0) :
    deriv (fun nn ↦ B * Ns / (Ns - nn) - B) 0 = B / Ns := by
  have hder : HasDerivAt (fun nn ↦ B * Ns / (Ns - nn) - B) _ 0 :=
    ((hasDerivAt_const _ (B * Ns)).fun_div ((hasDerivAt_id' _).const_sub Ns) (by positivity)).sub_const B
  rw [hder.deriv]
  field_simp
  ring

/-- For an added resistance that follows the logarithmic law, the reciprocal of its growth rate at stress time tt is (tau + tt)/b. -/
theorem reciprocal_growth_rate_of_logarithmic_resistance (b tau tt : ℝ) (hb : 0 < b) (htau : 0 < tau) (htt : 0 < tt)
    (hne : deriv (fun tt ↦ b * log (1 + tt / tau)) tt ≠ 0) :
    1 / deriv (fun tt ↦ b * log (1 + tt / tau)) tt = (tau + tt) / b := by
  have hder : HasDerivAt (fun tt ↦ b * log (1 + tt / tau)) _ tt :=
    ((((hasDerivAt_id' _).div_const tau).const_add 1).log (by positivity)).const_mul b
  rw [hder.deriv]
  field_simp

end AddedOnResistanceOfAGan
